import Mathlib

/-!
# Two-step trap-assisted tunnelling: steady pair rate and sensitivity of the barrier exponent

A trap level in a semiconductor's gap generates electron–hole pairs in a uniform field: a valence electron tunnels onto the level (hole step), then into the conduction band (electron step). Both steps are elastic and cross triangular barriers, unlowered by the trap. Bands are parabolic, the valence band is full, the conduction band is empty, and carriers leave without recapture. Each step has rate ν exp(−S), with one constant attempt rate ν and WKB exponent S.

s1 and s2 are the exponents of the electron step and the hole step; d1 and d2 are increases in s1 and s2. The level's electron occupation is f = exp(s1)/(exp(s1) + exp(s2)). For carrier mass m1, barrier height Ub and field magnitude Fb, S equals √m1·(√Ub)³/Fb times the constant 4√2/(3ħq), where q is the elementary charge. All variables are positive.
-/

open Real

namespace TwoStepTrapAssistedTunnellingSteady

/-- With occupation f = exp(s1)/(exp(s1) + exp(s2)), the filling rate (1 − f) exp(−s2) equals the emptying rate f exp(−s1), both in units of ν. -/
theorem occupation_balances_filling_and_emptying (s1 s2 : ℝ) (hs1 : 0 < s1) (hs2 : 0 < s2) :
    (1 - exp s1 / (exp s1 + exp s2)) * exp (-s2) = exp s1 / (exp s1 + exp s2) * exp (-s1) := by
  simp only [Real.exp_add, Real.exp_sub, Real.exp_neg]
  field_simp
  ring

/-- The steady pair rate per trap in units of ν, given by the emptying rate f exp(−s1), equals 1/(exp(s1) + exp(s2)). -/
theorem steady_pair_rate_eq_inverse_sum_of_exponentials (s1 s2 : ℝ) (hs1 : 0 < s1) (hs2 : 0 < s2) :
    exp s1 / (exp s1 + exp s2) * exp (-s1) = 1 / (exp s1 + exp s2) := by
  simp only [Real.exp_add, Real.exp_sub, Real.exp_neg]
  field_simp

/-- When the electron and hole exponents rise by d1 and d2, the new denominator of the pair rate divided by the old one, that is, the old rate over the new, equals f exp(d1) + (1 − f) exp(d2). Here f is the occupation before the change. -/
theorem rate_ratio_eq_occupation_weighted_sum (s1 s2 d1 d2 : ℝ) (hs1 : 0 < s1) (hs2 : 0 < s2) (hd1 : 0 < d1) (hd2 : 0 < d2) :
    (exp (s1 + d1) + exp (s2 + d2)) / (exp s1 + exp s2) = exp s1 / (exp s1 + exp s2) * exp d1 + (1 - exp s1 / (exp s1 + exp s2)) * exp d2 := by
  simp only [Real.exp_add, Real.exp_sub, Real.exp_neg]
  field_simp
  ring

/-- At fixed mass and field, Ub times the derivative with respect to Ub of the logarithm of the barrier exponent, taken without its constant factor, equals 3/2. -/
theorem exponent_log_sensitivity_to_height_eq_three_halves (m1 Ub Fb : ℝ) (hm1 : 0 < m1) (hUb : 0 < Ub) (hFb : 0 < Fb) :
    Ub * deriv (fun Ub ↦ log (√m1 * (√Ub) ^ 3 / Fb)) Ub = 3 / 2 := by
  have hder : HasDerivAt (fun Ub ↦ log (√m1 * (√Ub) ^ 3 / Fb)) _ Ub :=
    (((((hasDerivAt_id' _).sqrt (by positivity)).fun_pow 3).const_mul (√m1)).div_const Fb).log (by positivity)
  rw [hder.deriv]
  grind

/-- At fixed mass and barrier height, Fb times the derivative with respect to Fb of the logarithm of the barrier exponent, taken without its constant factor, equals −1. -/
theorem exponent_log_sensitivity_to_field_eq_neg_one (m1 Ub Fb : ℝ) (hm1 : 0 < m1) (hUb : 0 < Ub) (hFb : 0 < Fb) :
    Fb * deriv (fun Fb ↦ log (√m1 * (√Ub) ^ 3 / Fb)) Fb = -1 := by
  have hder : HasDerivAt (fun Fb ↦ log (√m1 * (√Ub) ^ 3 / Fb)) _ Fb :=
    ((hasDerivAt_const _ (√m1 * (√Ub) ^ 3)).fun_div (hasDerivAt_id' _) (by positivity)).log (by positivity)
  rw [hder.deriv]
  field_simp
  ring

end TwoStepTrapAssistedTunnellingSteady
